import Mathlib

/-!
# Fluoride growth on ZrO₂: reaction resistance and activation energy at fixed thickness

HF diffuses through a fluoride layer of thickness x on ZrO₂ and reacts at its inner face. D is the diffusion coefficient of HF in the layer and kr the rate constant of the reaction, taken as first order in HF. With a steady concentration profile, x/D and 1/kr act as resistances in series. The layer grows from zero thickness by x² + A·x = B·t, where t is the exposure time and A = 2·D/kr, written Aq in the first theorem.

In the second theorem, bb is 1/(k_B·T), and p and q are the activation energies of B and B/A, taken as independent of temperature. Then B = y·exp(−p·bb) and A = g·exp(−(p − q)·bb), with constant prefactors y and g. Ab is the value of A at bb.
-/

open Real

namespace FluorideGrowthOnZroReactionResistance

/-- The share of the surface reaction in the total resistance to HF is Aq/(2·x + Aq), where Aq = 2·D/kr. -/
theorem reaction_share_of_total_resistance (x D kr Aq : ℝ) (hx : 0 < x) (hD : 0 < D) (hkr : 0 < kr) (eAq : Aq = 2 * D / kr) :
    1 / kr / (x / D + 1 / kr) = Aq / (2 * x + Aq) := by
  subst eAq
  field_simp

/-- At fixed thickness x, the logarithm of the exposure time (x² + A·x)/B has the derivative (x·p + Ab·q)/(x + Ab) with respect to bb. This is the activation energy of the inverse time needed to reach that thickness. -/
theorem activation_energy_at_fixed_thickness (bb p q x y g Ab : ℝ) (hbb : 0 < bb) (hp : 0 < p) (hq : 0 < q) (hx : 0 < x) (hy : 0 < y)
    (hg : 0 < g) (eAb : Ab = g * exp ((-(p - q)) * bb)) :
    deriv (fun bb ↦ log ((x ^ 2 + g * exp ((-(p - q)) * bb) * x) / (y * exp ((-p) * bb)))) bb = (x * p + Ab * q) / (x + Ab) := by
  subst eAb
  have hder : HasDerivAt (fun bb ↦ log ((x ^ 2 + g * exp ((-(p - q)) * bb) * x) / (y * exp ((-p) * bb)))) _ bb :=
    ((((((hasDerivAt_id' _).const_mul (-(p - q))).exp.const_mul g).mul_const x).const_add (x ^ 2)).fun_div (((hasDerivAt_id' _).const_mul (-p)).exp.const_mul y) (by positivity)).log (by positivity)
  rw [hder.deriv]
  field_simp
  ring

end FluorideGrowthOnZroReactionResistance
